import Mathlib

/-!
# WKB tunnelling of holes through a depleted metal–semiconductor barrier

Holes of charge q and effective mass m tunnel through the fully depleted layer of a metal–semiconductor contact with uniform acceptor density N and permittivity ε. The barrier is m·w²·y²/2, where y is the distance from the depletion edge toward the metal and w = √(q²N/(mε)) is the plasma angular frequency; hb is ħ. For a hole at the bulk band edge, the decay constant is κ = y/L², with the length L = √(hb/(m·w)), and the WKB transmission, without prefactor, is D = exp(−m·w·W²/hb), where W is the depletion width. The forward bias voltage z drops entirely across this layer. B is the zero-bias band bending, an energy: barrier height plus bulk hole Fermi level, both independent of bias. While the band bending B − q·z is positive, W² = 2(B − q·z)/(m·w²). These expressions are taken as given.
-/

open Real

namespace WkbTunnellingOfHolesThroughA

/-- For the decay constant κ = y/L² at y > 0, the WKB validity ratio (dκ/dy)/κ² equals L²/y². -/
theorem wkb_validity_ratio_at_band_edge (y L : ℝ) (hy : 0 < y) (hL : 0 < L) :
    deriv (fun y ↦ y / L ^ 2) y / (y / L ^ 2) ^ 2 = L ^ 2 / y ^ 2 := by
  have hder : HasDerivAt (fun y ↦ y / L ^ 2) _ y :=
    (hasDerivAt_id' _).div_const (L ^ 2)
  rw [hder.deriv]
  field_simp

/-- The logarithm of the band-edge WKB transmission, written as −m·w·W²/hb with W² = 2(B − q·z)/(m·w²), has derivative 2q/(hb·w) with respect to the forward bias z. -/
theorem bias_derivative_of_log_band_edge_transmission (q m hb w B z : ℝ) (hq : 0 < q) (hm : 0 < m) (hhb : 0 < hb) (hw : 0 < w) (hB : 0 < B)
    (hz : 0 < z) :
    deriv (fun z ↦ (-m) * w * (2 * (B - q * z) / (m * w ^ 2)) / hb) z = 2 * q / (hb * w) := by
  have hder : HasDerivAt (fun z ↦ (-m) * w * (2 * (B - q * z) / (m * w ^ 2)) / hb) _ z :=
    ((((((hasDerivAt_id' _).const_mul q).const_sub B).const_mul 2).div_const (m * w ^ 2)).const_mul ((-m) * w)).div_const hb
  rw [hder.deriv]
  field_simp

end WkbTunnellingOfHolesThroughA
